import Mathlib

/-!
# Charge relaxation at a depletion edge under old-field and new-field time steps

A one-dimensional n-type layer consists of a fully depleted part without conductivity and a neutral part with uniform conductivity σ. Diffusion is neglected. The permittivity is es, and ns is the donor charge density qN (elementary charge times donor density). In the derivative of the depletion width √(2·es·vs/ns), vs is the whole junction voltage, built-in part included.

In the time steps, vs is instead a voltage increment, held fixed after it is applied. The depleted width ws, the neutral length ls and σ are also held fixed. Q0 and Qn are the charges per area uncovered at the depletion edge since the increment, before and after a step of length Δt, and rs = Δt·σ/es. The drift current comes from the field increment in the neutral part, (vs − ws·Q/es)/(ws + ls), with Q = Q0 for the old field and Q = Qn for the new field.
-/

open Real

namespace ChargeRelaxationAtADepletionEdge

/-- The derivative of the depletion width with respect to the junction voltage equals the permittivity divided by the product of donor charge density and depletion width. -/
theorem deriv_depletion_width_wrt_voltage (es vs ns : ℝ) (hes : 0 < es) (hvs : 0 < vs) (hns : 0 < ns) :
    deriv (fun vs ↦ √(2 * es * vs / ns)) vs = es / (ns * √(2 * es * vs / ns)) := by
  have hder : HasDerivAt (fun vs ↦ √(2 * es * vs / ns)) _ vs :=
    (((hasDerivAt_id' _).const_mul (2 * es)).div_const ns).sqrt (by positivity)
  rw [hder.deriv]
  ring

/-- The explicit formula for the new edge charge satisfies the implicit step equation, in which the drift current is computed from the new field. -/
theorem explicit_charge_satisfies_new_field_step (es rs ws ls vs Q0 Qn : ℝ) (hes : 0 < es) (hrs : 0 < rs) (hws : 0 < ws) (hls : 0 < ls)
    (hvs : 0 < vs) (hQ0 : 0 < Q0)
    (eQn : Qn = (Q0 + rs * es * vs / (ws + ls)) / (1 + rs * ws / (ws + ls))) :
    Qn = Q0 + rs * es * (vs - ws * Qn / es) / (ws + ls) := by
  subst eQn
  field_simp
  ring

/-- A step with the new field divides the deviation of the edge charge from es·vs/ws by 1 + rs·ws/(ws + ls). -/
theorem new_field_step_divides_charge_deviation (es rs ws ls vs Q0 Qn : ℝ) (hes : 0 < es) (hrs : 0 < rs) (hws : 0 < ws) (hls : 0 < ls)
    (hvs : 0 < vs) (hQ0 : 0 < Q0)
    (eQn : Qn = (Q0 + rs * es * vs / (ws + ls)) / (1 + rs * ws / (ws + ls))) :
    Qn - es * vs / ws = (Q0 - es * vs / ws) / (1 + rs * ws / (ws + ls)) := by
  subst eQn
  field_simp
  ring

/-- A step with the old field multiplies the deviation of the edge charge from es·vs/ws by 1 − rs·ws/(ws + ls). -/
theorem old_field_step_multiplies_charge_deviation (es rs ws ls vs Q0 : ℝ) (hes : 0 < es) (hrs : 0 < rs) (hws : 0 < ws) (hls : 0 < ls)
    (hvs : 0 < vs) (hQ0 : 0 < Q0) :
    Q0 + rs * es * (vs - ws * Q0 / es) / (ws + ls) - es * vs / ws = (Q0 - es * vs / ws) * (1 - rs * ws / (ws + ls)) := by
  field_simp
  ring

end ChargeRelaxationAtADepletionEdge
